import Mathlib

/-!
# Sensitivity of the filamentation threshold width of a p⁺n⁻n⁺ diode to measured growth rates

In a model p⁺n⁻n⁺ diode with an S-shaped characteristic, a small ripple cos(πx/L) of the current density across the width L grows at the rate s = g − π²D/L². Here D is the diffusion coefficient in the equation for the current density, and g is the local growth rate without diffusion. Uniform current is unstable to this ripple above the threshold width π√(D/g). Growth rates at two widths determine this threshold.

p1 and p2 are the growth rates s at the widths A1 and A2, with the same D and g. Q2 is the square of the threshold width, π²D/g, expressed through these two rates and widths. The derivatives are taken with respect to one growth rate, with the other rate and both widths held fixed.
-/

open Real

namespace SensitivityOfTheFilamentationThresholdWidth

/-- The relative sensitivity of the threshold width to the growth rate p1, written as the derivative of the squared width divided by twice the squared width, is −p2(A2² − A1²) / (2(p2 − p1)(p2 A2² − p1 A1²)). -/
theorem threshold_width_relative_sensitivity_to_first_growth_rate (p1 p2 A1 A2 Q2 : ℝ) (hp1 : 0 < p1) (hp2 : 0 < p2) (hA1 : 0 < A1) (hA2 : 0 < A2)
    (hne : p2 * A2 ^ 2 - p1 * A1 ^ 2 ≠ 0) (hne1 : 2 * Q2 ≠ 0)
    (hne2 : 2 * (p2 - p1) * (p2 * A2 ^ 2 - p1 * A1 ^ 2) ≠ 0)
    (eQ2 : Q2 = (p2 - p1) * A1 ^ 2 * A2 ^ 2 / (p2 * A2 ^ 2 - p1 * A1 ^ 2)) :
    deriv (fun p1 ↦ (p2 - p1) * A1 ^ 2 * A2 ^ 2 / (p2 * A2 ^ 2 - p1 * A1 ^ 2)) p1 / (2 * Q2) = (-p2) * (A2 ^ 2 - A1 ^ 2) / (2 * (p2 - p1) * (p2 * A2 ^ 2 - p1 * A1 ^ 2)) := by
  subst eQ2
  have hder : HasDerivAt (fun p1 ↦ (p2 - p1) * A1 ^ 2 * A2 ^ 2 / (p2 * A2 ^ 2 - p1 * A1 ^ 2)) _ p1 :=
    ((((hasDerivAt_id' _).const_sub p2).mul_const (A1 ^ 2)).mul_const (A2 ^ 2)).fun_div (((hasDerivAt_id' _).mul_const (A1 ^ 2)).const_sub (p2 * A2 ^ 2)) hne
  rw [hder.deriv]
  field_simp
  ring

/-- The relative sensitivity of the threshold width to the growth rate p2, written in the same way, is p1(A2² − A1²) / (2(p2 − p1)(p2 A2² − p1 A1²)). -/
theorem threshold_width_relative_sensitivity_to_second_growth_rate (p1 p2 A1 A2 Q2 : ℝ) (hp1 : 0 < p1) (hp2 : 0 < p2) (hA1 : 0 < A1) (hA2 : 0 < A2)
    (hne : p2 * A2 ^ 2 - p1 * A1 ^ 2 ≠ 0) (hne1 : 2 * Q2 ≠ 0)
    (hne2 : 2 * (p2 - p1) * (p2 * A2 ^ 2 - p1 * A1 ^ 2) ≠ 0)
    (eQ2 : Q2 = (p2 - p1) * A1 ^ 2 * A2 ^ 2 / (p2 * A2 ^ 2 - p1 * A1 ^ 2)) :
    deriv (fun p2 ↦ (p2 - p1) * A1 ^ 2 * A2 ^ 2 / (p2 * A2 ^ 2 - p1 * A1 ^ 2)) p2 / (2 * Q2) = p1 * (A2 ^ 2 - A1 ^ 2) / (2 * (p2 - p1) * (p2 * A2 ^ 2 - p1 * A1 ^ 2)) := by
  subst eQ2
  have hder : HasDerivAt (fun p2 ↦ (p2 - p1) * A1 ^ 2 * A2 ^ 2 / (p2 * A2 ^ 2 - p1 * A1 ^ 2)) _ p2 :=
    ((((hasDerivAt_id' _).sub_const p1).mul_const (A1 ^ 2)).mul_const (A2 ^ 2)).fun_div (((hasDerivAt_id' _).mul_const (A2 ^ 2)).sub_const (p1 * A1 ^ 2)) hne
  rw [hder.deriv]
  field_simp
  ring

end SensitivityOfTheFilamentationThresholdWidth
